import Mathlib

/-!
# Stark crossover of a symmetric top with a spin-3/2 quadrupolar nucleus

A rigid symmetric top with dipole moment μ carries on its axis a nucleus of spin I=3/2 and quadrupole coupling Q=eQq. It lies in an electric field ℰ. The rotational quantum number J, written j, is fixed (μℰ and |Q| are much smaller than the rotational constant).

At total angular momentum F, the zero-field quadrupole energy has the numerator (3/4)C(C+1) − I(I+1)J(J+1), where C = F(F+1)−I(I+1)−J(J+1) and I(I+1)=15/4.

For J=K=1, M_F=3/2 and Q<0, with σ=μℰ/2, the lower level's expansions are taken as given:

weak field: W ≈ Q/40 − 3σ/5 + 48σ²/(25Q),
strong field: W ≈ −σ − Q/40 − 3Q²/(800σ).

The variable x is ℰ/ℰ_c, where ℰ_c is the crossover field at which σ=|Q|/8. The theorems in x use magnitudes of energies in units of |Q|, so σ appears as x/8.
-/

open Real

namespace StarkCrossoverOfASymmetricTop

/-- For I = 3/2, the F-dependent part (3/4)C(C+1) of the quadrupole numerator at F = J + 3/2, minus its value at F = J + 1/2, equals (3/2)(2J − 1)(2J + 3). -/
theorem quadrupole_numerator_difference (j : ℝ) (hj : 0 < j) :
    3 / 4 * ((j + 3 / 2) * (j + 3 / 2 + 1) - 15 / 4 - j * (j + 1)) * ((j + 3 / 2) * (j + 3 / 2 + 1) - 15 / 4 - j * (j + 1) + 1) - 3 / 4 * ((j + 1 / 2) * (j + 1 / 2 + 1) - 15 / 4 - j * (j + 1)) * ((j + 1 / 2) * (j + 1 / 2 + 1) - 15 / 4 - j * (j + 1) + 1) = 3 / 2 * (2 * j - 1) * (2 * j + 3) := by
  ring

/-- In the weak-field expansion for J = K = 1, M_F = 3/2, the magnitude 48σ²/(25|Q|) of the quadratic correction, divided by the magnitude 3σ/5 of the linear Stark shift, equals (2/5)ℰ/ℰ_c. -/
theorem weak_field_correction_relative_to_linear_stark_shift (x : ℝ) (hx : 0 < x) :
    48 * (x / 8) ^ 2 / 25 / (3 * (x / 8) / 5) = 2 * x / 5 := by
  field_simp
  ring

/-- In the strong-field expansion for J = K = 1, M_F = 3/2, the magnitude 3Q²/(800σ) of the correction, divided by the magnitude |Q|/40 of the diagonal quadrupole energy, equals (6/5)ℰ_c/ℰ. -/
theorem strong_field_correction_relative_to_diagonal_quadrupole_energy (x : ℝ) (hx : 0 < x) :
    3 / (800 * (x / 8)) / (1 / 40) = 6 / (5 * x) := by
  ring

end StarkCrossoverOfASymmetricTop
